import Mathlib

/-!
# Narrowing of an elliptical channel hole by a mask deposit

The mask opening of a channel hole is an ellipse with semiaxes a along x and b along y, where a > b. During the etch, a deposit of uniform thickness g grows inward, filling every point of the opening within distance g of the original edge. For g < b²/a, the remaining opening has half-widths a − g along x and b − g along y, and its axis ratio is (a − g)/(b − g).

The reach of a shape in a given direction is the largest projection, measured from the centre of the ellipse, of its points on that direction. The symbol c is the cosine of the angle between the direction and an axis of the ellipse: the x axis in the first theorem, the y axis in the second.
-/

open Real

namespace NarrowingOfAnEllipticalChannelHole

/-- The squared reach of the ellipse minus the squared reach of a disc of radius g centred on the x axis at a − g equals 1 − c times an expression linear in c. -/
theorem sq_reach_ellipse_sub_sq_reach_disc_on_major_axis (a b g c : ℝ) (ha : 0 < a) (hb : 0 < b) (hg : 0 < g) (hc : 0 < c) :
    a ^ 2 * c ^ 2 + b ^ 2 * (1 - c ^ 2) - ((a - g) * c + g) ^ 2 = (1 - c) * (b ^ 2 - g ^ 2 + (b ^ 2 + g ^ 2 - 2 * a * g) * c) := by
  ring

/-- The squared reach of the ellipse minus the squared reach of a disc of radius g centred on the y axis at b − g equals 1 − c times an expression linear in c. -/
theorem sq_reach_ellipse_sub_sq_reach_disc_on_minor_axis (a b g c : ℝ) (ha : 0 < a) (hb : 0 < b) (hg : 0 < g) (hc : 0 < c) :
    b ^ 2 * c ^ 2 + a ^ 2 * (1 - c ^ 2) - ((b - g) * c + g) ^ 2 = (1 - c) * (a ^ 2 - g ^ 2 + (a ^ 2 + g ^ 2 - 2 * b * g) * c) := by
  ring

/-- The derivative of the axis ratio (a − g)/(b − g) with respect to the deposit thickness g is (a − b)/(b − g)², provided b − g is not zero. -/
theorem deriv_axis_ratio_wrt_deposit_thickness (a b g : ℝ) (ha : 0 < a) (hb : 0 < b) (hg : 0 < g) (hne : b - g ≠ 0)
    (hne1 : (b - g) ^ 2 ≠ 0) :
    deriv (fun g ↦ (a - g) / (b - g)) g = (a - b) / (b - g) ^ 2 := by
  have hder : HasDerivAt (fun g ↦ (a - g) / (b - g)) _ g :=
    ((hasDerivAt_id' _).const_sub a).fun_div ((hasDerivAt_id' _).const_sub b) hne
  rw [hder.deriv]
  ring

end NarrowingOfAnEllipticalChannelHole
